import Mathlib

/-!
# Screening and the ratio of transport to quantum lifetime for remote donors

A two-dimensional electron gas (zero thickness, zero temperature, Fermi wave number k_F) scatters off random donors a spacer distance d away, in the Born approximation with Thomas–Fermi screening wave number q_s. Deflection by an angle θ transfers the wave number q = 2k_F·sin(θ/2), and the scattering rate contains the screening factor 1/(1 + q/q_s)². Put a = 2k_F·d, b = q_s·d and s = q_s/(2k_F). For large a and b, the ratio of transport to quantum lifetime is R ≈ a²(1 + 2/b) to first order in 1/b; this formula is taken as given.

In the theorems, u = 2qd, x = sin(θ/2) and av = a. The meaning of y varies: y = 1/b in the first theorem, y = s in the second, and y = b in the third.
-/

open Real

namespace ScreeningAndTheRatioOfTransport

/-- The screening factor 1/(1 + u·y/2)² has derivative −u with respect to y = 1/(q_s·d) at y = 0. -/
theorem screening_factor_first_order_coefficient (u : ℝ) (hu : 0 < u) (hne : (1 + u * 0 / 2) ^ 2 ≠ 0) :
    deriv (fun y ↦ 1 / (1 + u * y / 2) ^ 2) 0 = -u := by
  have hder : HasDerivAt (fun y ↦ 1 / (1 + u * y / 2) ^ 2) _ 0 :=
    (hasDerivAt_const _ 1).fun_div (((((hasDerivAt_id' _).const_mul u).div_const 2).const_add 1).fun_pow 2) (by positivity)
  rw [hder.deriv]
  ring

/-- At fixed x = sin(θ/2), the derivative of the logarithm of the screening factor 1/(1 + x/y)² with respect to ln y, where y = q_s/(2k_F), is 2x/(x + y). -/
theorem screening_factor_log_derivative (x y : ℝ) (hx : 0 < x) (hy : 0 < y) :
    y * deriv (fun y ↦ log (1 / (1 + x / y) ^ 2)) y = 2 * x / (x + y) := by
  have hder : HasDerivAt (fun y ↦ log (1 / (1 + x / y) ^ 2)) _ y :=
    ((hasDerivAt_const _ 1).fun_div ((((hasDerivAt_const _ x).fun_div (hasDerivAt_id' _) (by positivity)).const_add 1).fun_pow 2) (by positivity)).log (by positivity)
  rw [hder.deriv]
  grind

/-- Doubling the spacer, which doubles both av = 2k_F·d and y = q_s·d, multiplies the approximate lifetime ratio av²(1 + 2/y) by 4(y + 1)/(y + 2). -/
theorem approximate_lifetime_ratio_factor_on_doubling_spacer (y av : ℝ) (hy : 0 < y) (hav : 0 < av) :
    (2 * av) ^ 2 * (1 + 2 / (2 * y)) / (av ^ 2 * (1 + 2 / y)) = 4 * (y + 1) / (y + 2) := by
  field_simp
  ring

end ScreeningAndTheRatioOfTransport
